import Mathlib

/-!
# The three-isotope exponent of equilibrium fractionation

Isotopes 1, 2, 3 (the latter two dilute) equilibrate between ideal gases A and B of rigid-rotor, harmonic molecules. The three-isotope exponent is θ = ln α₂/ln α₃, with fractionation factors α_j = β_j(A)/β_j(B) and reduced partition function ratios β_j. Through second order in w = (ħ/(k_B·T))²,

ln α_j = w(z1 − zj)[da/24 − (2db + dc(z1 + zj))w/2880],

where z1, z2, z3 are inverse isotope masses. The truncated exponent is the quotient of these expansions, with the prefactor w cancelled. da, db, dc are the A-minus-B differences of tr(K_ss), Σ_(l≠s) tr(K_sl·K_ls)/m_l and tr(K_ss²); K_sl is the Cartesian force-constant block linking substituted site s to nucleus l of mass m_l. For A and B respectively, la, lb are ln β₃ and ya, yb are ln β₂/ln β₃. In the last theorem, w instead stands for θ∞ = (z1 − z2)/(z1 − z3).
-/

open Real

namespace TheThreeIsotopeExponentOfEquilibrium

/-- For positive da, db and dc, the truncated exponent at w = 0 (infinite temperature) equals θ∞ = (z1 − z2)/(z1 − z3), which depends only on the isotope masses. -/
theorem truncated_exponent_at_infinite_temperature (z1 z2 z3 da db dc : ℝ) (hz1 : 0 < z1) (hz2 : 0 < z2) (hz3 : 0 < z3) (hda : 0 < da)
    (hdb : 0 < db) (hdc : 0 < dc)
    (hne : (z1 - z3) * (da / 24 - (2 * db + dc * (z1 + z3)) * 0 / 2880) ≠ 0)
    (hne1 : z1 - z3 ≠ 0) :
    (z1 - z2) * (da / 24 - (2 * db + dc * (z1 + z2)) * 0 / 2880) / ((z1 - z3) * (da / 24 - (2 * db + dc * (z1 + z3)) * 0 / 2880)) = (z1 - z2) / (z1 - z3) := by
  field_simp
  ring

/-- For positive da, db and dc, the derivative of the truncated exponent with respect to w = (ħ/(k_B·T))² at w = 0 is −θ∞(dc/da)(z2 − z3)/120. -/
theorem truncated_exponent_slope_at_infinite_temperature (z1 z2 z3 da db dc : ℝ) (hz1 : 0 < z1) (hz2 : 0 < z2) (hz3 : 0 < z3) (hda : 0 < da)
    (hdb : 0 < db) (hdc : 0 < dc)
    (hne : (z1 - z3) * (da / 24 - (2 * db + dc * (z1 + z3)) * 0 / 2880) ≠ 0)
    (hne1 : z1 - z3 ≠ 0) :
    deriv (fun w ↦ (z1 - z2) * (da / 24 - (2 * db + dc * (z1 + z2)) * w / 2880) / ((z1 - z3) * (da / 24 - (2 * db + dc * (z1 + z3)) * w / 2880))) 0 = (-(z1 - z2)) / (z1 - z3) * (dc / da) * (z2 - z3) / 120 := by
  have hder : HasDerivAt (fun w ↦ (z1 - z2) * (da / 24 - (2 * db + dc * (z1 + z2)) * w / 2880) / ((z1 - z3) * (da / 24 - (2 * db + dc * (z1 + z3)) * w / 2880))) _ 0 :=
    (((((hasDerivAt_id' _).const_mul (2 * db + dc * (z1 + z2))).div_const 2880).const_sub (da / 24)).const_mul (z1 - z2)).fun_div (((((hasDerivAt_id' _).const_mul (2 * db + dc * (z1 + z3))).div_const 2880).const_sub (da / 24)).const_mul (z1 - z3)) (by positivity)
  rw [hder.deriv]
  field_simp
  ring

/-- If da = 0 and db and dc are positive, the truncated exponent equals θ∞[2db + dc(z1 + z2)]/[2db + dc(z1 + z3)] for every w > 0. -/
theorem truncated_exponent_when_leading_term_vanishes (w z1 z2 z3 db dc : ℝ) (hw : 0 < w) (hz1 : 0 < z1) (hz2 : 0 < z2) (hz3 : 0 < z3)
    (hdb : 0 < db) (hdc : 0 < dc)
    (hne : (z1 - z3) * (0 / 24 - (2 * db + dc * (z1 + z3)) * w / 2880) ≠ 0)
    (hne1 : z1 - z3 ≠ 0) :
    (z1 - z2) * (0 / 24 - (2 * db + dc * (z1 + z2)) * w / 2880) / ((z1 - z3) * (0 / 24 - (2 * db + dc * (z1 + z3)) * w / 2880)) = (z1 - z2) / (z1 - z3) * (2 * db + dc * (z1 + z2)) / (2 * db + dc * (z1 + z3)) := by
  field_simp
  ring

/-- For la ≠ lb, the exponent between the two substances, θ = (ya·la − yb·lb)/(la − lb), equals the single-substance exponent ya of A plus (ya − yb)·lb/(la − lb). -/
theorem exponent_from_single_substance_exponents (ya yb la lb : ℝ) (hya : 0 < ya) (hyb : 0 < yb) (hla : 0 < la) (hlb : 0 < lb)
    (hne : la - lb ≠ 0) :
    (ya * la - yb * lb) / (la - lb) = ya + (ya - yb) * lb / (la - lb) := by
  field_simp
  ring

/-- For la ≠ lb and any positive reference value w, such as θ∞, the difference w − θ with θ = (ya·la − yb·lb)/(la − lb) equals the deficit (w − ya)·la of A minus the deficit (w − yb)·lb of B, all divided by la − lb. -/
theorem exponent_shortfall_from_difference_of_deficits (w ya yb la lb : ℝ) (hw : 0 < w) (hya : 0 < ya) (hyb : 0 < yb) (hla : 0 < la)
    (hlb : 0 < lb) (hne : la - lb ≠ 0) :
    w - (ya * la - yb * lb) / (la - lb) = ((w - ya) * la - (w - yb) * lb) / (la - lb) := by
  field_simp
  ring

end TheThreeIsotopeExponentOfEquilibrium
